import Mathlib

/-!
# Monolayer model of the surface tension of ideal and regular binary mixtures

A binary liquid's surface is modelled as one filled monolayer in equilibrium with the bulk (Butler–Guggenheim). t is kT; b1, b2 are the areas per molecule; x and y are the bulk and trial surface mole fractions of component 2; n1, n2 count molecules in the layer. s1, s2 are the pure liquids' surface tensions, except alongside n1, n2, where they are the pure layers' free energies per molecule.

For an ideal mixture with common area b1, kk = exp((s1−s2)·b1/t) is the segregation constant and ysym the equilibrium surface fraction of component 2.

A regular mixture has the excess free energy per molecule wb·x(1−x) in the bulk and ws·y(1−y) in the layer, with wb, ws taken positive. B1, B2 are the tensions given by each component's Butler equation at y; trial is the surface grand potential per area at y.
-/

open Real

namespace MonolayerModelOfTheSurfaceTension

/-- In the ideal mixture with equal areas, the surface fraction kk·x/(1 + (kk − 1)x) of component 2 equals 1/2 at the bulk fraction x = 1/(1 + kk). -/
theorem ideal_layer_half_filled (kk : ℝ) (hkk : 0 < kk) (hne : 1 + (kk - 1) * (1 / (1 + kk)) ≠ 0) :
    kk * (1 / (1 + kk)) / (1 + (kk - 1) * (1 / (1 + kk))) = 1 / 2 := by
  grind

/-- The surface tension s1 − (t/b1)·log(1 + (kk − 1)x) of the ideal mixture with equal areas has the derivative −(t/b1)(kk − 1)/(1 + (kk − 1)x) with respect to the bulk fraction x. -/
theorem ideal_surface_tension_slope (t b1 s1 kk x : ℝ) (ht : 0 < t) (hb1 : 0 < b1) (hs1 : 0 < s1) (hkk : 0 < kk) (hx : 0 < x)
    (hne : 1 + (kk - 1) * x ≠ 0) :
    deriv (fun x ↦ s1 - t / b1 * log (1 + (kk - 1) * x)) x = (-t) / b1 * (kk - 1) / (1 + (kk - 1) * x) := by
  have hder : HasDerivAt (fun x ↦ s1 - t / b1 * log (1 + (kk - 1) * x)) _ x :=
    (((((hasDerivAt_id' _).const_mul (kk - 1)).const_add 1).log hne).const_mul (t / b1)).const_sub s1
  rw [hder.deriv]
  ring

/-- In the ideal mixture with equal areas, −x/t times the derivative of the surface tension with respect to x equals (ysym − x)/((1 − x)·b1), the relative adsorption of component 2 expressed through the composition of the layer. -/
theorem ideal_relative_adsorption_from_slope (t b1 s1 kk x ysym : ℝ) (ht : 0 < t) (hb1 : 0 < b1) (hs1 : 0 < s1) (hkk : 0 < kk)
    (hx : 0 < x) (hne : 1 + (kk - 1) * x ≠ 0) (hne1 : (1 - x) * b1 ≠ 0)
    (eysym : ysym = kk * x / (1 + (kk - 1) * x)) :
    (-x) / t * deriv (fun x ↦ s1 - t / b1 * log (1 + (kk - 1) * x)) x = (ysym - x) / ((1 - x) * b1) := by
  subst eysym
  have hder : HasDerivAt (fun x ↦ s1 - t / b1 * log (1 + (kk - 1) * x)) _ x :=
    (((((hasDerivAt_id' _).const_mul (kk - 1)).const_add 1).log hne).const_mul (t / b1)).const_sub s1
  rw [hder.deriv]
  grind

/-- The derivative of the free energy of a regular layer with respect to n1, at fixed n2, is s1 plus t times the logarithm of the surface fraction of component 1, plus ws times the squared surface fraction of component 2. -/
theorem regular_layer_free_energy_deriv_n1 (n1 n2 t s1 s2 ws : ℝ) (hn1 : 0 < n1) (hn2 : 0 < n2) (ht : 0 < t) (hs1 : 0 < s1)
    (hs2 : 0 < s2) (hws : 0 < ws) :
    deriv (fun n1 ↦ n1 * s1 + n2 * s2 + t * (n1 * log (n1 / (n1 + n2)) + n2 * log (n2 / (n1 + n2))) + ws * n1 * n2 / (n1 + n2)) n1 = s1 + t * log (n1 / (n1 + n2)) + ws * (n2 / (n1 + n2)) ^ 2 := by
  have hder : HasDerivAt (fun n1 ↦ n1 * s1 + n2 * s2 + t * (n1 * log (n1 / (n1 + n2)) + n2 * log (n2 / (n1 + n2))) + ws * n1 * n2 / (n1 + n2)) _ n1 :=
    ((((hasDerivAt_id' _).mul_const s1).add_const (n2 * s2)).fun_add ((((hasDerivAt_id' _).fun_mul (((hasDerivAt_id' _).fun_div ((hasDerivAt_id' _).add_const n2) (by positivity)).log (by positivity))).fun_add ((((hasDerivAt_const _ n2).fun_div ((hasDerivAt_id' _).add_const n2) (by positivity)).log (by positivity)).const_mul n2)).const_mul t)).fun_add ((((hasDerivAt_id' _).const_mul ws).mul_const n2).fun_div ((hasDerivAt_id' _).add_const n2) (by positivity))
  rw [hder.deriv]
  field_simp
  ring

/-- The derivative of the free energy of a regular layer with respect to n2, at fixed n1, is s2 plus t times the logarithm of the surface fraction of component 2, plus ws times the squared surface fraction of component 1. -/
theorem regular_layer_free_energy_deriv_n2 (n1 n2 t s1 s2 ws : ℝ) (hn1 : 0 < n1) (hn2 : 0 < n2) (ht : 0 < t) (hs1 : 0 < s1)
    (hs2 : 0 < s2) (hws : 0 < ws) :
    deriv (fun n2 ↦ n1 * s1 + n2 * s2 + t * (n1 * log (n1 / (n1 + n2)) + n2 * log (n2 / (n1 + n2))) + ws * n1 * n2 / (n1 + n2)) n2 = s2 + t * log (n2 / (n1 + n2)) + ws * (n1 / (n1 + n2)) ^ 2 := by
  have hder : HasDerivAt (fun n2 ↦ n1 * s1 + n2 * s2 + t * (n1 * log (n1 / (n1 + n2)) + n2 * log (n2 / (n1 + n2))) + ws * n1 * n2 / (n1 + n2)) _ n2 :=
    ((((hasDerivAt_id' _).mul_const s2).const_add (n1 * s1)).fun_add ((((((hasDerivAt_const _ n1).fun_div ((hasDerivAt_id' _).const_add n1) (by positivity)).log (by positivity)).const_mul n1).fun_add ((hasDerivAt_id' _).fun_mul (((hasDerivAt_id' _).fun_div ((hasDerivAt_id' _).const_add n1) (by positivity)).log (by positivity)))).const_mul t)).fun_add (((hasDerivAt_id' _).const_mul (ws * n1)).fun_div ((hasDerivAt_id' _).const_add n1) (by positivity))
  rw [hder.deriv]
  field_simp
  ring

/-- In a regular mixture, the surface grand potential per area at the trial fraction y is the mean of the Butler expressions B1 and B2, weighted by the areas (1 − y)·b1 and y·b2. -/
theorem grand_potential_eq_area_weighted_butler_mean (t b1 b2 s1 s2 ws wb x y B1 B2 trial : ℝ) (ht : 0 < t) (hb1 : 0 < b1) (hb2 : 0 < b2)
    (hs1 : 0 < s1) (hs2 : 0 < s2) (hws : 0 < ws) (hwb : 0 < wb) (hx : 0 < x) (hy : 0 < y)
    (hne : 1 - x ≠ 0) (hne1 : (1 - y) * b1 + y * b2 ≠ 0)
    (eB1 : B1 = s1 + (t * log ((1 - y) / (1 - x)) + ws * y ^ 2 - wb * x ^ 2) / b1)
    (eB2 : B2 = s2 + (t * log (y / x) + ws * (1 - y) ^ 2 - wb * (1 - x) ^ 2) / b2)
    (etrial : trial = ((1 - y) * (s1 * b1 + t * log ((1 - y) / (1 - x)) - wb * x ^ 2) + y * (s2 * b2 + t * log (y / x) - wb * (1 - x) ^ 2) + ws * y * (1 - y)) / ((1 - y) * b1 + y * b2)) :
    trial = ((1 - y) * b1 * B1 + y * b2 * B2) / ((1 - y) * b1 + y * b2) := by
  subst etrial eB2 eB1
  field_simp
  ring

end MonolayerModelOfTheSurfaceTension
